import Mathlib

/-!
# Plug-flow outlet ratio in countercurrent membrane degassing

Water (volume flow L) and an initially solute-free sweep gas (volume flow G) pass in countercurrent plug flow along a membrane of area A, in a steady, isothermal state. The flows, the equilibrium gas-to-liquid concentration ratio H and the overall liquid-side transfer coefficient K are constant.

In the theorems, n = KA/L is the number of transfer units, s = HG/L is the stripping factor, and aa = n(1 − 1/s). The ratio of the water's outlet to inlet concentration is r0s; its plug-flow formula r0s = (s − 1)/(s·exp(aa) − 1) is taken as a premise. The quantity phs = 1 − (1 − r0s)/s is the driving force at the water inlet divided by the inlet concentration. The driving force is the concentration in the water minus the liquid concentration in equilibrium with the local gas.
-/

open Real

namespace PlugFlowOutletRatioInCountercurrent

/-- For positive n and s, with aa, r0s and s·exp(aa) − 1 nonzero, the reciprocal of the plug-flow outlet ratio is 1/r0s = 1 + n(exp(aa) − 1)/aa. -/
theorem reciprocal_of_plug_flow_outlet_ratio (n s aa r0s : ℝ) (hn : 0 < n) (hs : 0 < s) (hne : s * exp aa - 1 ≠ 0) (hne1 : r0s ≠ 0)
    (hne2 : aa ≠ 0) (eaa : aa = n * (1 - 1 / s)) (er0s : r0s = (s - 1) / (s * exp aa - 1)) :
    1 / r0s = 1 + n * (exp aa - 1) / aa := by
  subst er0s eaa
  grind

/-- For positive n and s, with s·exp(aa) − 1 nonzero, the two expressions for the relative driving force at the water inlet agree: r0s·exp(aa) equals phs = 1 − (1 − r0s)/s. -/
theorem two_forms_of_relative_inlet_driving_force_agree (n s aa r0s phs : ℝ) (hn : 0 < n) (hs : 0 < s) (hne : s * exp aa - 1 ≠ 0)
    (eaa : aa = n * (1 - 1 / s)) (er0s : r0s = (s - 1) / (s * exp aa - 1))
    (ephs : phs = 1 - (1 - r0s) / s) :
    r0s * exp aa = phs := by
  subst ephs er0s eaa
  grind

end PlugFlowOutletRatioInCountercurrent
